import Mathlib

/-!
# Alfvén waves in a compensated conductor: Hall and inertial terms and the two-pocket model

Circularly polarised waves (±, frequency ω, wavenumber k) travel along a magnetic field BS through a conductor with pressureless carrier pockets of density nS, mass mS, charge qS and relaxation time τ. With wS = ω + i/τ (taken real here), each pocket contributes −nS·qS²/(mS·wS ∓ qS·BS) to ε₀ωε±, where ε± is the relative permittivity.

The two-pocket model has electrons (density n1, mass m1) and holes (n2, m2), with cyclotron frequencies oe = e·BS/m1 and oh = e·BS/m2. Put ρ′ = n1·m2 + n2·m1, KS = k·BS/√(μ₀ρ′) and o0 = (n1 − n2)·e·BS/ρ′. Without collisions and lattice permittivity, the waves obey aS·ω² ∓ bS·ω − KS² = 0, where aS = 1 + KS²/(oe·oh), bS = o0 + KS²·dS and dS = 1/oe − 1/oh. The positive roots are solP (+) and solM (−). At compensation (n1 = n2), KS is k times the Alfvén speed.
-/

open Real

namespace AlfvNWavesInACompensated

/-- For the + wave, the contribution of a positively charged pocket to ε₀ωε₊ at wS = 0 is the Hall term nS·qS/BS, independent of the carrier mass. -/
theorem hall_term_of_plus_wave (mS qS BS nS : ℝ) (hmS : 0 < mS) (hqS : 0 < qS) (hBS : 0 < BS) (hnS : 0 < nS)
    (hne : mS * 0 - qS * BS ≠ 0) :
    (-nS) * qS ^ 2 / (mS * 0 - qS * BS) = nS * qS / BS := by
  field_simp
  ring

/-- For the − wave, the contribution of a positively charged pocket to ε₀ωε₋ at wS = 0 is the Hall term −nS·qS/BS, independent of the carrier mass. -/
theorem hall_term_of_minus_wave (mS qS BS nS : ℝ) (hmS : 0 < mS) (hqS : 0 < qS) (hBS : 0 < BS) (hnS : 0 < nS)
    (hne : mS * 0 + qS * BS ≠ 0) :
    (-nS) * qS ^ 2 / (mS * 0 + qS * BS) = (-nS) * qS / BS := by
  field_simp
  ring

/-- For the + wave, the derivative of a positively charged pocket's contribution to ε₀ωε₊ with respect to wS, at wS = 0, is the pocket's mass density nS·mS divided by BS². -/
theorem inertial_coefficient_of_plus_wave (mS qS BS nS : ℝ) (hmS : 0 < mS) (hqS : 0 < qS) (hBS : 0 < BS) (hnS : 0 < nS)
    (hne : mS * 0 - qS * BS ≠ 0) :
    deriv (fun wS ↦ (-nS) * qS ^ 2 / (mS * wS - qS * BS)) 0 = nS * mS / BS ^ 2 := by
  have hder : HasDerivAt (fun wS ↦ (-nS) * qS ^ 2 / (mS * wS - qS * BS)) _ 0 :=
    (hasDerivAt_const _ ((-nS) * qS ^ 2)).fun_div (((hasDerivAt_id' _).const_mul mS).sub_const (qS * BS)) (by positivity)
  rw [hder.deriv]
  field_simp
  ring

/-- For the − wave, the derivative of a positively charged pocket's contribution to ε₀ωε₋ with respect to wS, at wS = 0, is also nS·mS/BS². -/
theorem inertial_coefficient_of_minus_wave (mS qS BS nS : ℝ) (hmS : 0 < mS) (hqS : 0 < qS) (hBS : 0 < BS) (hnS : 0 < nS)
    (hne : mS * 0 + qS * BS ≠ 0) :
    deriv (fun wS ↦ (-nS) * qS ^ 2 / (mS * wS + qS * BS)) 0 = nS * mS / BS ^ 2 := by
  have hder : HasDerivAt (fun wS ↦ (-nS) * qS ^ 2 / (mS * wS + qS * BS)) _ 0 :=
    (hasDerivAt_const _ ((-nS) * qS ^ 2)).fun_div (((hasDerivAt_id' _).const_mul mS).add_const (qS * BS)) (by positivity)
  rw [hder.deriv]
  field_simp
  ring

/-- The quantity ρ′, which pairs each density with the other pocket's mass, minus the carrier mass density n1·m1 + n2·m2 equals the excess electron density n1 − n2 times the hole-minus-electron mass difference m2 − m1. -/
theorem cross_paired_minus_true_mass_density (n1 n2 m1 m2 : ℝ) (hn1 : 0 < n1) (hn2 : 0 < n2) (hm1 : 0 < m1) (hm2 : 0 < m2) :
    n1 * m2 + n2 * m1 - (n1 * m1 + n2 * m2) = (n1 - n2) * (m2 - m1) := by
  ring

/-- At compensation, the ratio of the + wave's phase velocity to the Alfvén speed is given by the expression [√(KS²·dS² + 4·aS) + KS·dS]/(2·aS). Evaluated at KS = 0, this expression equals 1. -/
theorem compensated_plus_branch_speed_ratio_at_zero_wavenumber (oe oh : ℝ) (hoe : 0 < oe) (hoh : 0 < oh) (hne : 2 * (1 + 0 ^ 2 / (oe * oh)) ≠ 0) :
    (√(0 ^ 2 * (1 / oe - 1 / oh) ^ 2 + 4 * (1 + 0 ^ 2 / (oe * oh))) + 0 * (1 / oe - 1 / oh)) / (2 * (1 + 0 ^ 2 / (oe * oh))) = 1 := by
  norm_num

/-- In the two-pocket model with excess electrons (o0 > 0), the closed-form frequencies of the + and − waves differ by solP − solM = bS/aS. -/
theorem branch_splitting_eq_b_div_a (KS o0 oe oh aS dS bS solM solP : ℝ) (hKS : 0 < KS) (ho0 : 0 < o0) (hoe : 0 < oe)
    (hoh : 0 < oh) (eaS : aS = 1 + KS ^ 2 / (oe * oh)) (edS : dS = 1 / oe - 1 / oh)
    (ebS : bS = o0 + KS ^ 2 * dS)
    (esolM : solM = (√(bS ^ 2 + 4 * aS * KS ^ 2) - bS) / (2 * aS))
    (esolP : solP = (√(bS ^ 2 + 4 * aS * KS ^ 2) + bS) / (2 * aS)) :
    solP - solM = bS / aS := by
  subst esolP esolM ebS edS eaS
  field_simp
  ring

end AlfvNWavesInACompensated
